import Mathlib

/-!
# Spin pairing and the levels of an impurity with an open shell

An impurity in a crystal holds q electrons in a shell of orbital quantum number l, whose n = 2l + 1 orbitals share one energy and one radial function. The pair repulsion is rotationally invariant, with Slater integrals Fᵏ (F0, F2, F4, …) independent of q; spin-orbit coupling and crystal field are neglected. X is the sum of wₖFᵏ over k = 2, 4, …, 2l, with wₖ half the integral of P_l²Pₖ from −1 to 1 (P: Legendre polynomials). Es and Et are the mean singlet and triplet interaction energies of two electrons, Etf is Et for l = 3, and D = (Es − Et)/2. For d², dS and dT are these means minus Racah's A; B and C are his other parameters. av is the mean of S(S+1) over all states; lower and upper are av − S(S+1) at highest spin, up to and beyond half filling.
-/

open Real

namespace SpinPairingAndTheLevelsOf

/-- Half the separation between the mean singlet and the mean triplet energy of two electrons is D = n²X/(n² − 1). -/
theorem half_singlet_triplet_separation (F0 X n Es Et : ℝ) (hF0 : 0 < F0) (hX : 0 < X) (hn : 0 < n) (hne : n - 1 ≠ 0)
    (hne1 : n ^ 2 - 1 ≠ 0) (eEs : Es = F0 + n * X / (n + 1))
    (eEt : Et = F0 - n * X / (n - 1)) :
    (Es - Et) / 2 = n ^ 2 * X / (n ^ 2 - 1) := by
  subst eEt eEs
  field_simp
  ring

/-- For two d electrons, half the difference between the singlet and triplet means, with each term weighted by 2L + 1, is (7/6)(5B/2 + C). -/
theorem d_shell_spin_pairing_parameter_from_racah (F2 F4 B C dS dT : ℝ) (hF2 : 0 < F2) (hF4 : 0 < F4) (eB : B = F2 / 49 - 5 * F4 / 441)
    (eC : C = 5 * F4 / 63)
    (edS : dS = (9 * (4 * B + 2 * C) + 5 * ((-3) * B + 2 * C) + 14 * B + 7 * C) / 15)
    (edT : dT = (7 * ((-8) * B) + 3 * 7 * B) / 10) :
    (dS - dT) / 2 = 7 * (5 * B / 2 + C) / 6 := by
  subst edT edS eC eB
  ring

/-- For six f electrons, the mean energy of the S = 2 states, obtained by counting pairs and removing the S = 3 share, lies above the S = 3 mean by D(12 − 6), with D = 49X/48. -/
theorem f6_quintet_septet_separation (F0 X Etf : ℝ) (hF0 : 0 < F0) (hX : 0 < X) (eEtf : Etf = F0 - 7 * X / 6) :
    (147 * (10 * Etf + 5 * F0) - 7 * 15 * Etf) / 140 - 15 * Etf = 49 * X / 48 * (12 - 6) := by
  subst eEtf
  ring

/-- When both charge states have their highest spin and the shell is at most half filled, the spin-pairing correction to the level between q − 1 and q electrons is −2(l + 1)(q − 1)/(4l + 1) in units of D. -/
theorem level_correction_up_to_half_filling (q l av lower : ℝ) (hq : 0 < q) (hl : 0 < l)
    (eav : av = 3 * q * (4 * l + 2 - q) / (4 * (4 * l + 1)))
    (elower : lower = av - q / 2 * (q / 2 + 1)) :
    lower - (3 * (q - 1) * (4 * l + 2 - (q - 1)) / (4 * (4 * l + 1)) - (q - 1) / 2 * ((q - 1) / 2 + 1)) = (-2) * (l + 1) * (q - 1) / (4 * l + 1) := by
  subst elower eav
  field_simp
  ring

/-- When both charge states have their highest spin and the q-th electron is added to a shell at least half full, the spin-pairing correction to the level is 2(l + 1)(4l + 2 − q)/(4l + 1) in units of D. -/
theorem level_correction_beyond_half_filling (q l av upper : ℝ) (hq : 0 < q) (hl : 0 < l)
    (eav : av = 3 * q * (4 * l + 2 - q) / (4 * (4 * l + 1)))
    (eupper : upper = av - (4 * l + 2 - q) / 2 * ((4 * l + 2 - q) / 2 + 1)) :
    upper - (3 * (q - 1) * (4 * l + 2 - (q - 1)) / (4 * (4 * l + 1)) - (4 * l + 2 - (q - 1)) / 2 * ((4 * l + 2 - (q - 1)) / 2 + 1)) = 2 * (l + 1) * (4 * l + 2 - q) / (4 * l + 1) := by
  subst eupper eav
  field_simp
  ring

/-- The mean interaction energy of two electrons over all singlet and triplet states of the shell is F0 − nX/(2n − 1). -/
theorem configuration_average_pair_energy (F0 X n Es Et : ℝ) (hF0 : 0 < F0) (hX : 0 < X) (hn : 0 < n) (hne : n - 1 ≠ 0)
    (hne1 : 2 * (2 * n - 1) ≠ 0) (hne2 : 2 * n - 1 ≠ 0) (eEs : Es = F0 + n * X / (n + 1))
    (eEt : Et = F0 - n * X / (n - 1)) :
    ((n + 1) * Es + 3 * (n - 1) * Et) / (2 * (2 * n - 1)) = F0 - n * X / (2 * n - 1) := by
  subst eEt eEs
  grind

/-- The rise of the level just past half filling found by counting pairs, nF0 − (n − 1)Et, equals the mean pair energy F0 − nX/(2n − 1) plus the spin-pairing jump 2n²X/(2n − 1). -/
theorem half_filling_level_rise_eq_pair_energy_add_jump (F0 X n Et : ℝ) (hF0 : 0 < F0) (hX : 0 < X) (hn : 0 < n) (hne : n - 1 ≠ 0)
    (hne1 : 2 * n - 1 ≠ 0) (eEt : Et = F0 - n * X / (n - 1)) :
    n * F0 - (n - 1) * Et = F0 - n * X / (2 * n - 1) + 2 * n ^ 2 * X / (2 * n - 1) := by
  subst eEt
  grind

end SpinPairingAndTheLevelsOf
